import Mathlib

/-!
# Spin–orbit term constants and fine structure of 3d² and 3d4p in a model V³⁺ ion

Spin–orbit coupling is treated in first order within LS terms, for a model V³⁺ ion (configurations 3d² and 3d4p) and for d³. Angular momenta are in units of ħ. The following are premises. In a term with orbital quantum number Lq, spin Sq and term constant Aq, level Jq is shifted by EJ = (Aq/2)[Jq(Jq+1) − Lq(Lq+1) − Sq(Sq+1)]. In the top state (M_L = Lq, M_S = Sq), Aq·Lq·Sq is the average of Σζmμ over the electrons, with one-electron spin–orbit parameter ζ and orbital and spin projections m and μ. The positive parameters xd and xp are ζ for the d and p subshells. For 3d4p triplets, the projection theorem gives the 3d weight gw = ⟨m_d⟩/Lq, and the term constant is [gw·xd + (1 − gw)·xp]/2. The constants of 3d4p ³F, ³D and ³P are aFs, aDs and aPs.
-/

open Real

namespace SpinOrbitTermConstantsAndFine

/-- The shift EJ of level Jq exceeds the shift of level Jq − 1 of the same term by Aq·Jq. -/
theorem lande_interval_rule (Aq Jq Lq Sq EJ : ℝ) (hAq : 0 < Aq) (hJq : 0 < Jq) (hLq : 0 < Lq) (hSq : 0 < Sq)
    (eEJ : EJ = Aq / 2 * (Jq * (Jq + 1) - Lq * (Lq + 1) - Sq * (Sq + 1))) :
    EJ - Aq / 2 * ((Jq - 1) * (Jq - 1 + 1) - Lq * (Lq + 1) - Sq * (Sq + 1)) = Aq * Jq := by
  subst eEJ
  ring

/-- With l_d(l_d+1) = 6 and l_p(l_p+1) = 2, the projection-theorem weight [Lq(Lq+1) + 6 − 2]/[2Lq(Lq+1)] equals gw = 1/2 + 2/[Lq(Lq+1)]. -/
theorem projection_weight_of_3d_electron (Lq gw : ℝ) (hLq : 0 < Lq) (egw : gw = 1 / 2 + 2 / (Lq * (Lq + 1))) :
    (Lq * (Lq + 1) + 6 - 2) / (2 * Lq * (Lq + 1)) = gw := by
  subst egw
  field_simp
  ring

end SpinOrbitTermConstantsAndFine
